import Mathlib

/-!
# Evaporation and pumping of an HfCl₄ layer

Solid HfCl₄ evaporates from a flat area A1 into a well-mixed chamber of volume W1, and a pump removes the vapour at constant volumetric speed s1. Solid, gas and walls share one constant temperature, and HfCl₄ is the only gas. A molecule striking the layer condenses with probability a1; v1 is the mean molecular speed and n1 the number density of the saturated vapour. At chamber density n, the net flux per unit area from the solid is taken as (a1·v1/4)·(n1 − n). Its steady value is Js = n1/(4/(a1·v1) + A1/s1), where 4/(a1·v1) is the evaporation resistance and A1/s1 the pumping resistance. For a chamber empty at time zero, nt is the vapour number density at time t1, and ts = W1/(s1 + a1·v1·A1/4) is the settling time.
-/

open Real

namespace EvaporationAndPumpingOfAnHfcl

/-- The logarithmic derivative of the steady flux with respect to the logarithm of the pumping speed equals the share of the pumping resistance in the total resistance. -/
theorem flux_sensitivity_to_pumping_speed_eq_pumping_share (a1 v1 A1 s1 n1 : ℝ) (ha1 : 0 < a1) (hv1 : 0 < v1) (hA1 : 0 < A1) (hs1 : 0 < s1)
    (hn1 : 0 < n1) :
    s1 * deriv (fun s1 ↦ log (n1 / (4 / (a1 * v1) + A1 / s1))) s1 = A1 / s1 / (4 / (a1 * v1) + A1 / s1) := by
  have hder : HasDerivAt (fun s1 ↦ log (n1 / (4 / (a1 * v1) + A1 / s1))) _ s1 :=
    ((hasDerivAt_const _ n1).fun_div (((hasDerivAt_const _ A1).fun_div (hasDerivAt_id' _) (by positivity)).const_add (4 / (a1 * v1))) (by positivity)).log (by positivity)
  rw [hder.deriv]
  field_simp
  ring

/-- The logarithmic derivative of the steady flux with respect to the logarithm of the condensation probability equals the share of the evaporation resistance in the total resistance. -/
theorem flux_sensitivity_to_condensation_probability_eq_evaporation_share (a1 v1 A1 s1 n1 : ℝ) (ha1 : 0 < a1) (hv1 : 0 < v1) (hA1 : 0 < A1) (hs1 : 0 < s1)
    (hn1 : 0 < n1) :
    a1 * deriv (fun a1 ↦ log (n1 / (4 / (a1 * v1) + A1 / s1))) a1 = 4 / (a1 * v1) / (4 / (a1 * v1) + A1 / s1) := by
  have hder : HasDerivAt (fun a1 ↦ log (n1 / (4 / (a1 * v1) + A1 / s1))) _ a1 :=
    ((hasDerivAt_const _ n1).fun_div (((hasDerivAt_const _ 4).fun_div ((hasDerivAt_id' _).mul_const v1) (by positivity)).add_const (A1 / s1)) (by positivity)).log (by positivity)
  rw [hder.deriv]
  field_simp
  ring

/-- The exponential filling law for the vapour density satisfies the chamber balance: the chamber volume times the time derivative of the density equals the net evaporation rate minus the pumping rate. -/
theorem transient_density_satisfies_chamber_balance (a1 v1 A1 s1 n1 W1 t1 Js ts nt : ℝ) (ha1 : 0 < a1) (hv1 : 0 < v1) (hA1 : 0 < A1)
    (hs1 : 0 < s1) (hn1 : 0 < n1) (hW1 : 0 < W1) (ht1 : 0 < t1)
    (eJs : Js = n1 / (4 / (a1 * v1) + A1 / s1)) (ets : ts = W1 / (s1 + a1 * v1 * A1 / 4))
    (ent : nt = Js * A1 / s1 * (1 - exp ((-t1) / ts))) :
    W1 * deriv (fun t1 ↦ n1 / (4 / (a1 * v1) + A1 / s1) * A1 / s1 * (1 - exp ((-t1) / (W1 / (s1 + a1 * v1 * A1 / 4))))) t1 = A1 * a1 * v1 / 4 * (n1 - nt) - s1 * nt := by
  subst ent ets eJs
  have hder : HasDerivAt (fun t1 ↦ n1 / (4 / (a1 * v1) + A1 / s1) * A1 / s1 * (1 - exp ((-t1) / (W1 / (s1 + a1 * v1 * A1 / 4))))) _ t1 :=
    (((hasDerivAt_id' _).fun_neg.div_const (W1 / (s1 + a1 * v1 * A1 / 4))).exp.const_sub 1).const_mul (n1 / (4 / (a1 * v1) + A1 / s1) * A1 / s1)
  rw [hder.deriv]
  field_simp
  ring

/-- With the exponential filling law for the vapour density, the net evaporation flux equals its steady value times one plus an exponentially decaying term. The prefactor of this term is the ratio of the pumping resistance to the evaporation resistance. -/
theorem transient_flux_eq_steady_flux_with_decaying_excess (a1 v1 A1 s1 n1 W1 t1 Js ts nt : ℝ) (ha1 : 0 < a1) (hv1 : 0 < v1) (hA1 : 0 < A1)
    (hs1 : 0 < s1) (hn1 : 0 < n1) (hW1 : 0 < W1) (ht1 : 0 < t1)
    (eJs : Js = n1 / (4 / (a1 * v1) + A1 / s1)) (ets : ts = W1 / (s1 + a1 * v1 * A1 / 4))
    (ent : nt = Js * A1 / s1 * (1 - exp ((-t1) / ts))) :
    a1 * v1 / 4 * (n1 - nt) = Js * (1 + A1 * a1 * v1 / (4 * s1) * exp ((-t1) / ts)) := by
  subst ent ets eJs
  field_simp
  ring

end EvaporationAndPumpingOfAnHfcl
